import Mathlib

/-!
# Sound speed of trimethylindium in nitrogen: effects of temperature and heat capacity

The mole fraction x of trimethylindium (the precursor) in nitrogen (the carrier) is read from the speed of sound. For an ideal mixture with temperature-independent heat capacities and reversible adiabatic compression, c² = γRT/M, with heat capacity ratio γ and molar mass M.

Warming from the absolute temperature Ts to Ts + th multiplies c by √(1 + th/Ts). At fixed temperature, the fractional change of c is −Sx to first order in x, with sensitivity S = [aa + (gg − 1)(C₁/C₀ − 1)]/2. Here aa is the precursor-to-carrier molar mass ratio minus 1, and gg is the carrier's heat capacity ratio. Va and Vb are the constant-volume molar heat capacities of carrier and precursor, and Rs is the gas constant, so C₀ = Va + Rs and C₁ = Vb + Rs are those at constant pressure. A relative change ee replaces C₁ by C₁(1 + ee).
-/

open Real

namespace SoundSpeedOfTrimethylindiumInNitrogen

/-- For Ts > 0, the factor √(1 + th/Ts) by which warming multiplies the sound speed has derivative 1/(2 Ts) with respect to the temperature offset th at th = 0. -/
theorem sound_speed_factor_deriv_temperature_offset (Ts : ℝ) (hTs : 0 < Ts) :
    deriv (fun th ↦ √(1 + th / Ts)) 0 = 1 / (2 * Ts) := by
  have hder : HasDerivAt (fun th ↦ √(1 + th / Ts)) _ 0 :=
    (((hasDerivAt_id' _).div_const Ts).const_add 1).sqrt (by positivity)
  rw [hder.deriv]
  simp
  ring

/-- With the precursor's constant-pressure heat capacity scaled by 1 + ee, the derivative of the sensitivity S with respect to ee is (gg − 1)(Vb + Rs)/(2(Va + Rs)), for positive ee and positive parameters. -/
theorem sensitivity_deriv_relative_heat_capacity_change (Va Vb Rs aa gg ee : ℝ) (hVa : 0 < Va) (hVb : 0 < Vb) (hRs : 0 < Rs) (haa : 0 < aa)
    (hgg : 0 < gg) (hee : 0 < ee) :
    deriv (fun ee ↦ (aa + (gg - 1) * ((Vb + Rs) * (1 + ee) / (Va + Rs) - 1)) / 2) ee = (gg - 1) * (Vb + Rs) / (2 * (Va + Rs)) := by
  have hder : HasDerivAt (fun ee ↦ (aa + (gg - 1) * ((Vb + Rs) * (1 + ee) / (Va + Rs) - 1)) / 2) _ ee :=
    (((((((hasDerivAt_id' _).const_add 1).const_mul (Vb + Rs)).div_const (Va + Rs)).sub_const 1).const_mul (gg - 1)).const_add aa).div_const 2
  rw [hder.deriv]
  field_simp

end SoundSpeedOfTrimethylindiumInNitrogen
